import Mathlib

/-!
# Diffusion of water in a polymer film with reversible trapping

Water in a polymer film is either mobile (density cc, diffusion coefficient Dm) or bound to identical immobile sites (density Ns), each holding at most one molecule. Mass-action capture and release have rate constants k_on and kd; kap = k_on/kd, and beq is the bound density in local equilibrium.

At dilute filling, a molecule is captured at rate ka = Ns·k_on and released at rate kd. Gs = ka + kd is the relaxation rate, fs = kd/Gs the stationary mobile fraction, Rs = 1 + ka/kd the retardation factor, and Dm/Rs the effective diffusivity. pm is the probability of being mobile at time tt, p0 its initial value, and q a wavenumber.

The film has thickness Ls and an impermeable substrate. x is the depth below the free surface in the first-passage theorem, and kap·cc in the storage-shortfall identity.
-/

open Real

namespace DiffusionOfWaterInAPolymer

/-- If the bound density follows the Langmuir isotherm, the capture rate equals the release rate, both divided by kd. -/
theorem langmuir_isotherm_balances_capture_and_release (Ns kap cc beq : ℝ) (hNs : 0 < Ns) (hkap : 0 < kap) (hcc : 0 < cc)
    (ebeq : beq = Ns * kap * cc / (1 + kap * cc)) :
    kap * cc * (Ns - beq) = beq := by
  subst ebeq
  field_simp
  ring

/-- With the Langmuir isotherm, the storage capacity, the derivative of the total density with respect to the mobile density, is 1 + Ns·kap/(1 + kap·cc)². -/
theorem storage_capacity_of_langmuir_isotherm (Ns kap cc : ℝ) (hNs : 0 < Ns) (hkap : 0 < kap) (hcc : 0 < cc) :
    deriv (fun cc ↦ cc + Ns * kap * cc / (1 + kap * cc)) cc = 1 + Ns * kap / (1 + kap * cc) ^ 2 := by
  have hder : HasDerivAt (fun cc ↦ cc + Ns * kap * cc / (1 + kap * cc)) _ cc :=
    (hasDerivAt_id' _).fun_add (((hasDerivAt_id' _).const_mul (Ns * kap)).fun_div (((hasDerivAt_id' _).const_mul kap).const_add 1) (by positivity))
  rw [hder.deriv]
  ring

/-- For x = kap·cc > 0, the relative shortfall 1 − 1/(1 + x)² of the sites' storage capacity from its dilute value lies below 2x by exactly x²(3 + 2x)/(1 + x)². -/
theorem storage_shortfall_gap_to_linear_bound (x : ℝ) (hx : 0 < x) :
    2 * x - (1 - 1 / (1 + x) ^ 2) = x ^ 2 * (3 + 2 * x) / (1 + x) ^ 2 := by
  field_simp
  ring

/-- The stationary mobile fraction is the reciprocal of the retardation factor. -/
theorem mobile_fraction_eq_inverse_retardation_factor (ka kd Rs Gs fs : ℝ) (hka : 0 < ka) (hkd : 0 < kd) (eRs : Rs = 1 + ka / kd)
    (eGs : Gs = ka + kd) (efs : fs = kd / Gs) :
    fs = 1 / Rs := by
  subst efs eGs eRs
  field_simp
  ring

/-- The probability pm = fs + (p0 − fs)·exp(−Gs·tt) satisfies the two-state rate equation: its time derivative is the gain by release, kd·(1 − pm), minus the loss by capture, ka·pm. -/
theorem mobile_probability_solves_rate_equation (tt ka kd p0 Gs fs pm : ℝ) (htt : 0 < tt) (hka : 0 < ka) (hkd : 0 < kd) (hp0 : 0 < p0)
    (eGs : Gs = ka + kd) (efs : fs = kd / Gs) (epm : pm = fs + (p0 - fs) * exp ((-Gs) * tt)) :
    deriv (fun tt ↦ kd / (ka + kd) + (p0 - kd / (ka + kd)) * exp ((-(ka + kd)) * tt)) tt = (-ka) * pm + kd * (1 - pm) := by
  subst epm efs eGs
  have hder : HasDerivAt (fun tt ↦ kd / (ka + kd) + (p0 - kd / (ka + kd)) * exp ((-(ka + kd)) * tt)) _ tt :=
    (((hasDerivAt_id' _).const_mul (-(ka + kd))).exp.const_mul (p0 - kd / (ka + kd))).const_add (kd / (ka + kd))
  rw [hder.deriv]
  field_simp
  ring

/-- The expression (Dm·q²)²·fs·(1 − fs)·tt/Gs, which serves as the bound on the departure of the displacement's characteristic function from a Gaussian, equals (Dm·q²·tt/Rs)² times (Rs − 1)/(Rs·kd·tt). -/
theorem gaussian_error_bound_in_terms_of_retardation_factor (tt q Dm ka kd Gs Rs fs : ℝ) (htt : 0 < tt) (hq : 0 < q) (hDm : 0 < Dm) (hka : 0 < ka)
    (hkd : 0 < kd) (eGs : Gs = ka + kd) (eRs : Rs = 1 + ka / kd) (efs : fs = kd / Gs) :
    (Dm * q ^ 2) ^ 2 * fs * (1 - fs) * tt / Gs = (Dm * q ^ 2 * tt / Rs) ^ 2 * (Rs - 1) / (Rs * kd * tt) := by
  subst efs eRs eGs
  field_simp
  ring

/-- The profile x(2Ls − x)/(2Dm), the mean mobile time needed to reach the surface from depth x, has zero slope at the substrate x = Ls. -/
theorem first_passage_time_has_zero_slope_at_substrate (Dm Ls : ℝ) (hDm : 0 < Dm) (hLs : 0 < Ls) :
    deriv (fun x ↦ x * (2 * Ls - x) / (2 * Dm)) Ls = 0 := by
  have hder : HasDerivAt (fun x ↦ x * (2 * Ls - x) / (2 * Dm)) _ Ls :=
    ((hasDerivAt_id' _).fun_mul ((hasDerivAt_id' _).const_sub (2 * Ls))).div_const (2 * Dm)
  rw [hder.deriv]
  ring

/-- The expression Dm·q²·fs − (Dm·q²)²·fs·(1 − fs)/Gs for a mode's long-time decay rate to second order in Dm·q² equals the effective diffusion rate Dm·q²/Rs times the correction factor 1 − ((Rs − 1)/Rs)·Dm·q²/Gs. -/
theorem second_order_decay_rate_in_terms_of_retardation_factor (q Dm ka kd Gs Rs fs : ℝ) (hq : 0 < q) (hDm : 0 < Dm) (hka : 0 < ka) (hkd : 0 < kd)
    (eGs : Gs = ka + kd) (eRs : Rs = 1 + ka / kd) (efs : fs = kd / Gs) :
    Dm * q ^ 2 * fs - (Dm * q ^ 2) ^ 2 * fs * (1 - fs) / Gs = Dm * q ^ 2 / Rs * (1 - (Rs - 1) / Rs * Dm * q ^ 2 / Gs) := by
  subst efs eRs eGs
  field_simp
  ring

end DiffusionOfWaterInAPolymer
